import Mathlib

/-!
# Contact densities and one-loop electron–nucleus energy shifts in light atoms and ions

In Hartree atomic units, a fixed point nucleus of charge Zs gives the potential V = −Zs/r at distance r; al is the fine-structure constant. The one-loop electron–nucleus energy of order mα⁶ and the leading logarithm of order mα⁷ are proportional to the contact density, the electron density at the nucleus.

By Kato's cusp condition, the wave function's spherical part near the nucleus is p0 − Zs·p0·r, with p0 its value there. A hydrogenic nS level (principal quantum number n) has contact density Zs³/(πn³) and one-loop shift (al/π)(Zs·al)⁴/(al²n³)·[… + A₅₀·Zs·al + A₆₂(Zs·al)²L² + …], where L = ln[(Zs·al)⁻²]. One self-energy operator, taken as given, is (2al⁵/(3π))·ℓ·(∇V)², with ℓ = 2 ln(r/al).

For a two-electron ground state, the contact density is 2Zs³(1 − bs/Zs)/π to first order in 1/Zs, with bs = 19/16 − (3/4)ln 2; a screened-charge model uses 2(Zs − bs/3)³/π. All variables are taken positive.
-/

open Real

namespace ContactDensitiesAndOneLoopElectron

/-- The square of the cusp form p0 − Zs·p0·r has radial derivative −2·Zs·p0² at r = 0, that is, −2·Zs times its value there. -/
theorem squared_cusp_wave_function_slope_at_nucleus (Zs p0 : ℝ) (hZs : 0 < Zs) (hp0 : 0 < p0) :
    deriv (fun r ↦ (p0 - Zs * p0 * r) ^ 2) 0 = (-2) * Zs * p0 ^ 2 := by
  have hder : HasDerivAt (fun r ↦ (p0 - Zs * p0 * r) ^ 2) _ 0 :=
    (((hasDerivAt_id' _).const_mul (Zs * p0)).const_sub p0).fun_pow 2
  rw [hder.deriv]
  ring

/-- The factor multiplying A₅₀ in the hydrogenic nS shift, divided by the contact density Zs³/(πn³), equals al⁴·Zs², independently of n. -/
theorem order_six_prefactor_per_contact_density (al Zs n : ℝ) (hal : 0 < al) (hZs : 0 < Zs) (hn : 0 < n) :
    al / π * (Zs * al) ^ 5 / (al ^ 2 * n ^ 3) / (Zs ^ 3 / (π * n ^ 3)) = al ^ 4 * Zs ^ 2 := by
  field_simp

/-- The factor multiplying A₆₂L² in the hydrogenic nS shift, divided by the contact density Zs³/(πn³), equals al⁵·Zs³, independently of n. -/
theorem order_seven_prefactor_per_contact_density (al Zs n : ℝ) (hal : 0 < al) (hZs : 0 < Zs) (hn : 0 < n) :
    al / π * (Zs * al) ^ 6 / (al ^ 2 * n ^ 3) / (Zs ^ 3 / (π * n ^ 3)) = al ^ 5 * Zs ^ 3 := by
  field_simp

/-- For V = −Zs/r, the operator (2al⁵/(3π))·(dV/dr)², taken without the logarithm ℓ and multiplied by the spherical surface 4πr², equals (8/3)·al⁵·Zs²/r². -/
theorem radial_weight_of_squared_coulomb_gradient (r al Zs : ℝ) (hr : 0 < r) (hal : 0 < al) (hZs : 0 < Zs) :
    4 * π * r ^ 2 * (2 * al ^ 5 / (3 * π)) * (deriv (fun r ↦ (-Zs) / r) r) ^ 2 = 8 / 3 * al ^ 5 * Zs ^ 2 / r ^ 2 := by
  have hder : HasDerivAt (fun r ↦ (-Zs) / r) _ r :=
    (hasDerivAt_const _ (-Zs)).fun_div (hasDerivAt_id' _) (by positivity)
  rw [hder.deriv]
  field_simp
  ring

/-- The two-electron contact density of the screened-charge model minus the first-order contact density equals (2/π)(bs²·Zs/3 − bs³/27). -/
theorem screened_minus_first_order_contact_density (Zs bs : ℝ) (hZs : 0 < Zs) (hbs : 0 < bs) :
    2 * (Zs - bs / 3) ^ 3 / π - 2 * Zs ^ 3 * (1 - bs / Zs) / π = 2 / π * (bs ^ 2 * Zs / 3 - bs ^ 3 / 27) := by
  field_simp
  ring

end ContactDensitiesAndOneLoopElectron
